import Mathlib

/-!
# Amplitude saturation in two plate modes with a 1:2 resonance, and the sensitivity of the inferred parameters

Two flexural plate modes, with angular frequencies w and 2w and amplitude damping rates g1 and g2, couple weakly through G·x₁²x₂ (energy per unit mass). A voltage drives mode 2 resonantly with proportional force amplitude f per unit mass. For displacements x₁ = Re[A·exp(iwt)], x₂ = Re[−iB·exp(2iwt)], the assumed envelope equations are

dA/dt = −g1·A + G·B·conj(A)/(2w),
dB/dt = −g2·B + (f − G·A²/2)/(4w).

Here A = ur + i·ui (u when real), B = br + i·bi; bs is mode 2's saturation amplitude, fs the threshold drive.

Measured are mode 1's ring-down time tq = 1/g1, mode 2's amplitude yq below threshold and, at vq times that voltage, above threshold, the amplitudes zq (mode 1) and aq (mode 2). They give estimates gq of G and Qq of mode 2's quality factor w/g2. The drive-to-threshold ratio is rq = vq·yq/aq, and nq = rq/(rq−1).
-/

open Real

namespace AmplitudeSaturationInTwoPlateModes

/-- The derivative of Re(dA/dt) with respect to ur = Re A, the growth rate of a small real amplitude of mode 1, is G·br/(2w) − g1. -/
theorem growth_rate_of_real_part_of_mode_one (w G g1 ur ui br bi : ℝ) (hw : 0 < w) (hG : 0 < G) (hg1 : 0 < g1) :
    deriv (fun ur ↦ (-g1) * ur + G * (br * ur + bi * ui) / (2 * w)) ur = G * br / (2 * w) - g1 := by
  have hder : HasDerivAt (fun ur ↦ (-g1) * ur + G * (br * ur + bi * ui) / (2 * w)) _ ur :=
    ((hasDerivAt_id' _).const_mul (-g1)).fun_add (((((hasDerivAt_id' _).const_mul br).add_const (bi * ui)).const_mul G).div_const (2 * w))
  rw [hder.deriv]
  ring

/-- When B equals the saturation amplitude bs = 2w·g1/G, dA/dt vanishes for every real amplitude A = u > 0. -/
theorem mode_one_stationary_at_saturation_amplitude (w G g1 u bs : ℝ) (hw : 0 < w) (hG : 0 < G) (hg1 : 0 < g1) (hu : 0 < u)
    (ebs : bs = 2 * w * g1 / G) :
    (-g1) * u + G * (bs * u + 0 * 0) / (2 * w) = 0 := by
  subst ebs
  field_simp
  ring

/-- With threshold drive fs = (2w)²·bs/(w/g2) and drive f = fs + G·u²/2, dB/dt vanishes at A = u > 0 and B = bs = 2w·g1/G. -/
theorem mode_two_stationary_above_threshold (w G g1 g2 u bs fs : ℝ) (hw : 0 < w) (hG : 0 < G) (hg1 : 0 < g1) (hg2 : 0 < g2)
    (hu : 0 < u) (ebs : bs = 2 * w * g1 / G) (efs : fs = (2 * w) ^ 2 * bs / (w / g2)) :
    (-g2) * (2 * w * g1 / G) + (fs + G * u ^ 2 / 2 - G * (u ^ 2 - 0 ^ 2) / 2) / (4 * w) = 0 := by
  subst efs ebs
  field_simp
  ring

/-- The inferred coupling gq = 2w/(tq·aq) has logarithmic derivative −1 with respect to the ring-down time tq. -/
theorem coupling_log_derivative_ring_down_time (w tq aq gq : ℝ) (hw : 0 < w) (htq : 0 < tq) (haq : 0 < aq)
    (egq : gq = 2 * w / (tq * aq)) :
    tq * deriv (fun tq ↦ 2 * w / (tq * aq)) tq / gq = -1 := by
  subst egq
  have hder : HasDerivAt (fun tq ↦ 2 * w / (tq * aq)) _ tq :=
    (hasDerivAt_const _ (2 * w)).fun_div ((hasDerivAt_id' _).mul_const aq) (by positivity)
  rw [hder.deriv]
  field_simp
  ring

/-- The inferred coupling gq = 2w/(tq·aq) has logarithmic derivative −1 with respect to the measured saturation amplitude aq. -/
theorem coupling_log_derivative_saturation_amplitude (w tq aq gq : ℝ) (hw : 0 < w) (htq : 0 < tq) (haq : 0 < aq)
    (egq : gq = 2 * w / (tq * aq)) :
    aq * deriv (fun aq ↦ 2 * w / (tq * aq)) aq / gq = -1 := by
  subst egq
  have hder : HasDerivAt (fun aq ↦ 2 * w / (tq * aq)) _ aq :=
    (hasDerivAt_const _ (2 * w)).fun_div ((hasDerivAt_id' _).const_mul tq) (by positivity)
  rw [hder.deriv]
  field_simp
  ring

/-- The inferred quality factor Qq = 4w·tq·aq²·(rq − 1)/zq², if nonzero, has logarithmic derivative 1 with respect to the ring-down time tq. -/
theorem quality_factor_log_derivative_ring_down_time (w tq aq zq yq vq rq Qq : ℝ) (hw : 0 < w) (htq : 0 < tq) (haq : 0 < aq) (hzq : 0 < zq)
    (hyq : 0 < yq) (hvq : 0 < vq) (hne : Qq ≠ 0) (erq : rq = vq * yq / aq)
    (eQq : Qq = 4 * w * tq * aq ^ 2 * (rq - 1) / zq ^ 2) :
    tq * deriv (fun tq ↦ 4 * w * tq * aq ^ 2 * (vq * yq / aq - 1) / zq ^ 2) tq / Qq = 1 := by
  subst eQq erq
  have hder : HasDerivAt (fun tq ↦ 4 * w * tq * aq ^ 2 * (vq * yq / aq - 1) / zq ^ 2) _ tq :=
    ((((hasDerivAt_id' _).const_mul (4 * w)).mul_const (aq ^ 2)).mul_const (vq * yq / aq - 1)).div_const (zq ^ 2)
  rw [hder.deriv]
  grind

/-- For rq ≠ 1, the inferred quality factor Qq has logarithmic derivative 2 − nq with respect to the measured saturation amplitude aq, with the dependence of rq on aq included. -/
theorem quality_factor_log_derivative_saturation_amplitude (w tq aq zq yq vq rq Qq nq : ℝ) (hw : 0 < w) (htq : 0 < tq) (haq : 0 < aq) (hzq : 0 < zq)
    (hyq : 0 < yq) (hvq : 0 < vq) (hne : rq - 1 ≠ 0) (hne1 : Qq ≠ 0)
    (erq : rq = vq * yq / aq) (eQq : Qq = 4 * w * tq * aq ^ 2 * (rq - 1) / zq ^ 2)
    (enq : nq = rq / (rq - 1)) :
    aq * deriv (fun aq ↦ 4 * w * tq * aq ^ 2 * (vq * yq / aq - 1) / zq ^ 2) aq / Qq = 2 - nq := by
  subst enq eQq erq
  have hder : HasDerivAt (fun aq ↦ 4 * w * tq * aq ^ 2 * (vq * yq / aq - 1) / zq ^ 2) _ aq :=
    ((((hasDerivAt_id' _).fun_pow 2).const_mul (4 * w * tq)).fun_mul (((hasDerivAt_const _ (vq * yq)).fun_div (hasDerivAt_id' _) (by positivity)).sub_const 1)).div_const (zq ^ 2)
  rw [hder.deriv]
  grind

/-- For rq ≠ 1, the inferred quality factor Qq has logarithmic derivative nq with respect to the amplitude yq of mode 2 below threshold. -/
theorem quality_factor_log_derivative_subthreshold_amplitude (w tq aq zq yq vq rq Qq nq : ℝ) (hw : 0 < w) (htq : 0 < tq) (haq : 0 < aq) (hzq : 0 < zq)
    (hyq : 0 < yq) (hvq : 0 < vq) (hne : rq - 1 ≠ 0) (hne1 : Qq ≠ 0)
    (erq : rq = vq * yq / aq) (eQq : Qq = 4 * w * tq * aq ^ 2 * (rq - 1) / zq ^ 2)
    (enq : nq = rq / (rq - 1)) :
    yq * deriv (fun yq ↦ 4 * w * tq * aq ^ 2 * (vq * yq / aq - 1) / zq ^ 2) yq / Qq = nq := by
  subst enq eQq erq
  have hder : HasDerivAt (fun yq ↦ 4 * w * tq * aq ^ 2 * (vq * yq / aq - 1) / zq ^ 2) _ yq :=
    (((((hasDerivAt_id' _).const_mul vq).div_const aq).sub_const 1).const_mul (4 * w * tq * aq ^ 2)).div_const (zq ^ 2)
  rw [hder.deriv]
  field_simp

/-- The inferred quality factor Qq, if nonzero, has logarithmic derivative −2 with respect to the amplitude zq of mode 1 above threshold. -/
theorem quality_factor_log_derivative_mode_one_amplitude (w tq aq zq yq vq rq Qq : ℝ) (hw : 0 < w) (htq : 0 < tq) (haq : 0 < aq) (hzq : 0 < zq)
    (hyq : 0 < yq) (hvq : 0 < vq) (hne : Qq ≠ 0) (erq : rq = vq * yq / aq)
    (eQq : Qq = 4 * w * tq * aq ^ 2 * (rq - 1) / zq ^ 2) :
    zq * deriv (fun zq ↦ 4 * w * tq * aq ^ 2 * (vq * yq / aq - 1) / zq ^ 2) zq / Qq = -2 := by
  subst eQq erq
  have hder : HasDerivAt (fun zq ↦ 4 * w * tq * aq ^ 2 * (vq * yq / aq - 1) / zq ^ 2) _ zq :=
    (hasDerivAt_const _ (4 * w * tq * aq ^ 2 * (vq * yq / aq - 1))).fun_div ((hasDerivAt_id' _).fun_pow 2) (by positivity)
  rw [hder.deriv]
  grind

end AmplitudeSaturationInTwoPlateModes
